import Mathlib

/-!
# Nonlinearity of charge-to-voltage conversion in a junction floating diffusion

A floating diffusion consists of an abrupt junction in parallel with a constant capacitance Cp. In the depletion approximation, the junction capacitance at reverse bias V is Cj = Cj0/√(1+V/φ), with built-in potential φ. After reset to Vr, without leakage, collected charge Q lowers the bias to V, where Q is the integral of Cp+Cj from V to Vr. Full swing means V = 0.

The symbols are r = Cj0/Cp, v = Vr/φ, s = √(1+V/φ) and sr = √(1+v); w = 1−s/sr is the fractional shrinkage of the depletion layer. The capacitance at reset is Cr = Cp+Cj0/sr, and f = Cj0/(sr·Cr) is the junction's share of it. The normalized charge is x = Q/(Cr(Vr+φ)) = 2w−(1−f)w², and the normalized swing is y = (Vr−V)/(Vr+φ). The shortfall below the initial tangent, 1−y/x, is dw at shrinkage w and Dv at full swing.
-/

open Real

namespace NonlinearityOfChargeToVoltageConversion

/-- The collected charge in units of Cp·φ, v − (s² − 1) + 2r(sr − s), equals (sr + r)² − (s + r)². -/
theorem collected_charge_eq_difference_of_squares (r v s sr : ℝ) (hr : 0 < r) (hv : 0 < v) (hs : 0 < s) (esr : sr = √(1 + v)) :
    v - (s ^ 2 - 1) + 2 * r * (sr - s) = (sr + r) ^ 2 - (s + r) ^ 2 := by
  subst esr
  grind

/-- Subtracting the full-swing charge in units of Cp·φ, v + 2r(sr − 1), from (sr + r)² leaves (1 + r)², the value of (s + r)² at zero bias. -/
theorem reset_square_sub_full_swing_charge (r v sr : ℝ) (hr : 0 < r) (hv : 0 < v) (esr : sr = √(1 + v)) :
    (sr + r) ^ 2 - (v + 2 * r * (sr - 1)) = (1 + r) ^ 2 := by
  subst esr
  grind

/-- With s = sr(1 − w), the normalized voltage swing (v − (s² − 1))/(1 + v) equals 2w − w². -/
theorem normalized_swing_in_terms_of_shrinkage (v w sr : ℝ) (hv : 0 < v) (hw : 0 < w) (esr : sr = √(1 + v)) :
    (v - ((sr * (1 - w)) ^ 2 - 1)) / (1 + v) = 2 * w - w ^ 2 := by
  subst esr
  field_simp
  rw [Real.sq_sqrt (by positivity)]
  ring

/-- With y = 2w − w² and x = 2w − (1 − f)w², the shortfall 1 − y/x equals fw/(2 − (1 − f)w), provided the denominators are nonzero. -/
theorem shortfall_in_terms_of_shrinkage (f w dw : ℝ) (hf : 0 < f) (hw : 0 < w) (hne : 2 - (1 - f) * w ≠ 0)
    (hne1 : 2 * w - (1 - f) * w ^ 2 ≠ 0) (edw : dw = f * w / (2 - (1 - f) * w)) :
    1 - (2 * w - w ^ 2) / (2 * w - (1 - f) * w ^ 2) = dw := by
  subst edw
  grind

/-- At fixed f, the derivative of the shortfall fw/(2 − (1 − f)w) with respect to the shrinkage w is 2f/(2 − (1 − f)w)², where the denominator is nonzero. -/
theorem deriv_shortfall_wrt_shrinkage (f w : ℝ) (hf : 0 < f) (hw : 0 < w) (hne : 2 - (1 - f) * w ≠ 0)
    (hne1 : (2 - (1 - f) * w) ^ 2 ≠ 0) :
    deriv (fun w ↦ f * w / (2 - (1 - f) * w)) w = 2 * f / (2 - (1 - f) * w) ^ 2 := by
  have hder : HasDerivAt (fun w ↦ f * w / (2 - (1 - f) * w)) _ w :=
    ((hasDerivAt_id' _).const_mul f).fun_div (((hasDerivAt_id' _).const_mul (1 - f)).const_sub 2) hne
  rw [hder.deriv]
  ring

/-- If the shortfall at shrinkage w is dw, the normalized charge 2w − (1 − f)w² equals 4f·dw/(f + (1 − f)dw)², provided the denominators are nonzero. -/
theorem normalized_charge_at_given_shortfall (f w dw : ℝ) (hf : 0 < f) (hw : 0 < w) (hne : 2 - (1 - f) * w ≠ 0)
    (hne1 : (f + (1 - f) * dw) ^ 2 ≠ 0) (edw : dw = f * w / (2 - (1 - f) * w)) :
    4 * f * dw / (f + (1 - f) * dw) ^ 2 = 2 * w - (1 - f) * w ^ 2 := by
  subst edw
  grind

/-- For f = 1, where the junction is the whole capacitance, the normalized swing x − fw² with w = x/(1 + √(1 − (1 − f)x)) reduces to the parabola x − x²/4. -/
theorem pure_junction_swing_is_parabola (x : ℝ) (hx : 0 < x) (hne : 1 + √(1 - (1 - 1) * x) ≠ 0) :
    x - 1 * (x / (1 + √(1 - (1 - 1) * x))) ^ 2 = x - x ^ 2 / 4 := by
  simp
  ring

/-- The shortfall at full swing, 1 − (1 + r/sr)v/(v + 2r(sr − 1)), equals r(sr − 1)/(sr(sr + 1 + 2r)). -/
theorem full_swing_shortfall_closed_form (r v sr Dv : ℝ) (hr : 0 < r) (hv : 0 < v) (hne : v + 2 * r * (sr - 1) ≠ 0)
    (esr : sr = √(1 + v)) (eDv : Dv = r * (sr - 1) / (sr * (sr + 1 + 2 * r))) :
    1 - (1 + r / sr) * v / (v + 2 * r * (sr - 1)) = Dv := by
  subst eDv esr
  grind

/-- At fixed r, the derivative of the full-swing shortfall with respect to the normalized reset voltage v is r/(4(1 + r)) at v = 0. -/
theorem full_swing_shortfall_slope_at_zero_reset (r : ℝ) (hr : 0 < r) (hne : √(1 + 0) * (√(1 + 0) + 1 + 2 * r) ≠ 0) :
    deriv (fun v ↦ r * (√(1 + v) - 1) / (√(1 + v) * (√(1 + v) + 1 + 2 * r))) 0 = r / (4 * (1 + r)) := by
  have hder : HasDerivAt (fun v ↦ r * (√(1 + v) - 1) / (√(1 + v) * (√(1 + v) + 1 + 2 * r))) _ 0 :=
    (((((hasDerivAt_id' _).const_add 1).sqrt (by positivity)).sub_const 1).const_mul r).fun_div ((((hasDerivAt_id' _).const_add 1).sqrt (by positivity)).fun_mul (((((hasDerivAt_id' _).const_add 1).sqrt (by positivity)).add_const 1).add_const (2 * r))) (by positivity)
  rw [hder.deriv]
  field_simp
  ring

/-- At fixed r, the full-swing shortfall as a function of sr (the variable written s here) has zero derivative at sr = 1 + √(2 + 2r). -/
theorem full_swing_shortfall_stationary_point (r : ℝ) (hr : 0 < r) :
    deriv (fun s ↦ r * (s - 1) / (s * (s + 1 + 2 * r))) (1 + √(2 + 2 * r)) = 0 := by
  have hder : HasDerivAt (fun s ↦ r * (s - 1) / (s * (s + 1 + 2 * r))) _ (1 + √(2 + 2 * r)) :=
    (((hasDerivAt_id' _).sub_const 1).const_mul r).fun_div ((hasDerivAt_id' _).fun_mul (((hasDerivAt_id' _).add_const 1).add_const (2 * r))) (by positivity)
  rw [hder.deriv]
  grind

/-- At sr = 1 + √(2 + 2r), the full-swing shortfall equals r/(1 + √(2 + 2r))². -/
theorem full_swing_shortfall_at_stationary_point (r : ℝ) (hr : 0 < r) :
    r * (1 + √(2 + 2 * r) - 1) / ((1 + √(2 + 2 * r)) * (1 + √(2 + 2 * r) + 1 + 2 * r)) = r / (1 + √(2 + 2 * r)) ^ 2 := by
  grind

end NonlinearityOfChargeToVoltageConversion
